import Mathlib

/-!
# Selectivity and volume ratio in tungsten deposition

Alternating pulses of WF₆ and silane deposit tungsten as a planar film on a growth area and, unintentionally, as nuclei on neighbouring SiO₂. Film and nuclei have the same density, so volume per area measures the amount of tungsten. H is the thickness of the film, which is also its volume per growth area, and V is the tungsten volume per total SiO₂ area. The selectivity is defined as S = (H − V)/(H + V). In terms of the ratio x = V/H it reads S = (1 − x)/(1 + x). The symbol d is the required value of the selectivity.
-/

open Real

namespace SelectivityAndVolumeRatioInTungsten

/-- For positive H and V, the shortfall of the selectivity from one, 1 − S, equals 2x/(1 + x), where x = V/H is the ratio of the tungsten amounts per area on SiO₂ and on the growth area. -/
theorem one_sub_selectivity_eq_volume_ratio_form (H V : ℝ) (hH : 0 < H) (hV : 0 < V) :
    1 - (H - V) / (H + V) = 2 * (V / H) / (1 + V / H) := by
  field_simp
  ring

/-- At the volume ratio x = (1 − d)/(1 + d), the selectivity (1 − x)/(1 + x) equals the required value d. -/
theorem selectivity_eq_required_at_volume_ratio (d : ℝ) (hd : 0 < d) (hne : 1 + (1 - d) / (1 + d) ≠ 0) :
    (1 - (1 - d) / (1 + d)) / (1 + (1 - d) / (1 + d)) = d := by
  field_simp
  ring

end SelectivityAndVolumeRatioInTungsten
